import Mathlib

/-!
# Effective Hubbard U of a metal–oxygen cell at infinite metal repulsion

A cell consists of a metal d orbital at hole energy zero and an oxygen orbital b at energy D (the charge-transfer energy Δ), coupled by −v (v is the hybridisation τ). Both D and v are positive, and coupling between cells is neglected. The effective Hubbard repulsion is E₂ + E₀ − 2E₁, where Eₙ is the lowest cell energy with n holes and E₀ = 0.

The following energies are taken as premises. The one-hole energy E₁ is eone = D/2 − √(D²/4 + v²). For infinite repulsion on the metal and repulsion U_b between two holes in b, E₂ = (3D + U_b)/2 − √((D + U_b)²/4 + 2v²). Here U_b = 0. Uinf denotes the expression U∞(D) = D/2 + 2√(D²/4 + v²) − √(D²/4 + 2v²).
-/

open Real

namespace EffectiveHubbardUOfAMetal

/-- The two-hole energy at infinite metal repulsion and U_b = 0, minus twice the one-hole energy, equals U∞ = D/2 + 2√(D²/4 + v²) − √(D²/4 + 2v²). -/
theorem effective_u_closed_form_at_infinite_metal_repulsion (D v Uinf eone : ℝ) (hD : 0 < D) (hv : 0 < v)
    (eUinf : Uinf = D / 2 + 2 * √(D ^ 2 / 4 + v ^ 2) - √(D ^ 2 / 4 + 2 * v ^ 2))
    (eeone : eone = D / 2 - √(D ^ 2 / 4 + v ^ 2)) :
    (3 * D + 0) / 2 - √((D + 0) ^ 2 / 4 + 2 * v ^ 2) - 2 * eone = Uinf := by
  subst eeone eUinf
  ring

/-- At fixed hybridisation v, the values of U∞ at charge-transfer energies D and −D differ by exactly D: U∞(D) − U∞(−D) = D. -/
theorem u_inf_difference_under_sign_reversal_eq_charge_transfer_energy (D v : ℝ) (hD : 0 < D) (hv : 0 < v) :
    D / 2 + 2 * √(D ^ 2 / 4 + v ^ 2) - √(D ^ 2 / 4 + 2 * v ^ 2) - ((-D) / 2 + 2 * √((-D) ^ 2 / 4 + v ^ 2) - √((-D) ^ 2 / 4 + 2 * v ^ 2)) = D := by
  ring

end EffectiveHubbardUOfAMetal
